import Mathlib

/-!
# Moment estimator of the negative binomial clustering parameter: algebra of its large-sample variance

Defect counts on n dies are independent and negative binomial, with mean mu, clustering parameter al and p = mu/al. The formulas for the second to fourth cumulants k2 (variance), k3 and k4 are premises. From the sample mean mm and sample variance vv, al is estimated by est = mm²/(vv−mm). The delta method, taken as given, makes the variance of the limiting normal law of √n·(est−al) equal to E[Q²]/p⁴, where Q at the count value x is Qx = (x−mu)²−(1+2p)(x−mu)−k2.

A three-level model with values 0, x₋ and x₊ matches the first four moments of the counts. It is built from the count distribution weighted by x/mu, which has mean aa = 1+(al+1)p and variance bb = (al+1)p(1+p). Further, qq abbreviates al(al+1)p², and prodx = qq+2(1+p)aa is the product x₊x₋. The theorems are algebraic steps of this calculation.
-/

open Real

namespace MomentEstimatorOfTheNegativeBinomial

/-- For the negative binomial mean mu = al·p and variance k2 = al·p(1+p), the ratio mu²/(k2−mu) equals the clustering parameter al. -/
theorem moment_formula_recovers_clustering_parameter (al p k2 mu : ℝ) (hal : 0 < al) (hp : 0 < p) (hne : k2 - mu ≠ 0)
    (ek2 : k2 = al * p * (1 + p)) (emu : mu = al * p) :
    mu ^ 2 / (k2 - mu) = al := by
  subst emu ek2
  grind

/-- The expression aa²+(1+2p)aa−bb for the product of the two nonzero levels equals prodx = qq+2(1+p)aa. -/
theorem level_product_expressions_agree (al p aa bb qq prodx : ℝ) (hal : 0 < al) (hp : 0 < p) (eaa : aa = 1 + (al + 1) * p)
    (ebb : bb = (al + 1) * p * (1 + p)) (eqq : qq = al * (al + 1) * p ^ 2)
    (eprodx : prodx = qq + 2 * (1 + p) * aa) :
    aa ^ 2 + (1 + 2 * p) * aa - bb = prodx := by
  subst eprodx eqq ebb eaa
  ring

/-- At a positive count value x, the polynomial Qx = (x−mu)²−(1+2p)(x−mu)−k2 equals x²−(2aa−1)x+qq. -/
theorem fluctuation_polynomial_expanded (al p x k2 mu Qx aa qq : ℝ) (hal : 0 < al) (hp : 0 < p) (hx : 0 < x)
    (ek2 : k2 = al * p * (1 + p)) (emu : mu = al * p)
    (eQx : Qx = (x - mu) ^ 2 - (1 + 2 * p) * (x - mu) - k2) (eaa : aa = 1 + (al + 1) * p)
    (eqq : qq = al * (al + 1) * p ^ 2) :
    Qx = x ^ 2 - (2 * aa - 1) * x + qq := by
  subst eqq eaa eQx emu ek2
  ring

/-- The mean count mu times the variance bb of the weighted distribution equals (1+p)qq. -/
theorem mean_times_weighted_variance (al p bb mu qq : ℝ) (hal : 0 < al) (hp : 0 < p) (ebb : bb = (al + 1) * p * (1 + p))
    (emu : mu = al * p) (eqq : qq = al * (al + 1) * p ^ 2) :
    mu * bb = (1 + p) * qq := by
  subst eqq emu ebb
  ring

/-- The expression 2(1+p)²qq, which is the three-level value of E[Q²], divided by p⁴ equals 2al(al+1)(mu+al)²/mu². -/
theorem large_sample_variance_in_mean_and_clustering_parameter (al p mu qq : ℝ) (hal : 0 < al) (hp : 0 < p) (emu : mu = al * p)
    (eqq : qq = al * (al + 1) * p ^ 2) :
    2 * (1 + p) ^ 2 * qq / p ^ 4 = 2 * al * (al + 1) * (mu + al) ^ 2 / mu ^ 2 := by
  subst eqq emu
  field_simp
  ring

/-- For a positive sample mean mm and a positive sample variance vv different from it, the factor (mm+est)/mm of the estimated standard error equals vv/(vv−mm). -/
theorem standard_error_factor_in_sample_moments (mm vv est : ℝ) (hmm : 0 < mm) (hvv : 0 < vv) (hne : vv - mm ≠ 0)
    (eest : est = mm ^ 2 / (vv - mm)) :
    (mm + est) / mm = vv / (vv - mm) := by
  subst eest
  field_simp
  ring

end MomentEstimatorOfTheNegativeBinomial
